import Mathlib

/-!
# Photons needed to reveal a void in a solder bump

A parallel monochromatic beam sends a Poisson-distributed number of photons, with mean P, into one pixel through a uniformly absorbing solder bump of thickness s and attenuation coefficient m. Every unabsorbed photon is counted. An empty void of length h fills the pixel's width. The signal-to-noise ratio k is the change in mean count caused by the void, divided by the standard deviation of the void-free count, whose mean is known exactly.

In the three-layer model, s = 3h, each layer transmits the fraction t = exp(−mh), and the void replaces one layer. The mean count is Pt² with the void and Pt³ without it; the void-free variance is also Pt³.

For a small void (mh ≪ 1), the required photon number is P ≈ k²·exp(ms)/(mh)². At fixed s, h and k, its logarithm is ms − 2 ln m plus a constant.
-/

open Real

namespace PhotonsNeededToRevealAVoid

/-- For positive P and t, the squared signal-to-noise ratio of the three-layer model, (Pt² − Pt³)²/(Pt³), equals Pt(1 − t)². -/
theorem three_layer_snr_squared (t P : ℝ) (ht : 0 < t) (hP : 0 < P) :
    (P * t ^ 2 - P * t ^ 3) ^ 2 / (P * t ^ 3) = P * t * (1 - t) ^ 2 := by
  field_simp

/-- For t > 0, the squared signal-to-noise ratio per incident photon in the three-layer model, t(1 − t)², has the derivative (1 − t)(1 − 3t) with respect to the layer transmission t. -/
theorem deriv_snr_squared_per_photon (t : ℝ) (ht : 0 < t) :
    deriv (fun t ↦ t * (1 - t) ^ 2) t = (1 - t) * (1 - 3 * t) := by
  have hder : HasDerivAt (fun t ↦ t * (1 - t) ^ 2) _ t :=
    (hasDerivAt_id' _).fun_mul (((hasDerivAt_id' _).const_sub 1).fun_pow 2)
  rw [hder.deriv]
  ring

/-- For positive m and s, the expression ms − 2 ln m, the m-dependent part of the logarithm of the photon number required for a small void, has the derivative s − 2/m with respect to the attenuation coefficient m. -/
theorem deriv_log_small_void_photon_number (m s : ℝ) (hm : 0 < m) (hs : 0 < s) :
    deriv (fun m ↦ m * s - 2 * log m) m = s - 2 / m := by
  have hder : HasDerivAt (fun m ↦ m * s - 2 * log m) _ m :=
    ((hasDerivAt_id' _).mul_const s).fun_sub (((hasDerivAt_id' _).log (by positivity)).const_mul 2)
  rw [hder.deriv]
  ring

end PhotonsNeededToRevealAVoid
